import Mathlib

/-!
# Node Currents and Exponential Regeneration of a Cross-Coupled CMOS Latch

Two CMOS inverters in a ring drive nodes 1 and 2, at voltages v1 and v2; each has its gates on the other's node. The supply voltage is sV. All transistors are taken as conducting and saturated, each carrying sb/2 times its squared gate overdrive plus sg times its drain-source voltage. The threshold magnitude is sT. With mismatch, the n-channel thresholds are sT − sD/2 at node 1 and sT + sD/2 at node 2; r1 and r2 are then the net currents into the nodes.

For the evolution in time, st is the time, sd the value of v1 − v2 at time zero, and sol its value at st. The offset sm is the value of v1 − v2 at which the latch is balanced, and sq is the time constant of regeneration. Both are held constant.
-/

open Real

namespace NodeCurrentsAndExponentialRegenerationOf

/-- With equal thresholds, the net current into node 1 is a linear function of the departures of the two node voltages from half the supply voltage. -/
theorem matched_node_current_is_linear (sV sT sb sg v1 v2 : ℝ) (hsV : 0 < sV) (hsT : 0 < sT) (hsb : 0 < sb) (hsg : 0 < sg)
    (hv1 : 0 < v1) (hv2 : 0 < v2) :
    sb / 2 * ((sV - v2 - sT) ^ 2 - (v2 - sT) ^ 2) + sg * (sV - v1) - sg * v1 = (-sb) * (sV - 2 * sT) * (v2 - sV / 2) - 2 * sg * (v1 - sV / 2) := by
  ring

/-- With mismatched n-channel thresholds, the net current into node 1 minus that into node 2 is sb (sV − 2 sT) − 2 sg times the voltage difference v1 − v2, minus sb sD times the amount by which the mean node voltage exceeds sT. -/
theorem node_current_difference_with_threshold_mismatch (sV sT sb sg v1 v2 sD r1 r2 : ℝ) (hsV : 0 < sV) (hsT : 0 < sT) (hsb : 0 < sb)
    (hsg : 0 < sg) (hv1 : 0 < v1) (hv2 : 0 < v2) (hsD : 0 < sD)
    (er1 : r1 = sb / 2 * ((sV - v2 - sT) ^ 2 - (v2 - sT + sD / 2) ^ 2) + sg * (sV - 2 * v1))
    (er2 : r2 = sb / 2 * ((sV - v1 - sT) ^ 2 - (v1 - sT - sD / 2) ^ 2) + sg * (sV - 2 * v2)) :
    r1 - r2 = (sb * (sV - 2 * sT) - 2 * sg) * (v1 - v2) - sb * sD * ((v1 + v2) / 2 - sT) := by
  subst er2 er1
  ring

/-- With mismatched n-channel thresholds, the mean of the two net node currents is −(sb (sV − 2 sT) + 2 sg) times the departure of the mean node voltage from half the supply, plus sb sD (v1 − v2)/4, minus sb sD²/8. -/
theorem mean_node_current_with_threshold_mismatch (sV sT sb sg v1 v2 sD r1 r2 : ℝ) (hsV : 0 < sV) (hsT : 0 < sT) (hsb : 0 < sb)
    (hsg : 0 < sg) (hv1 : 0 < v1) (hv2 : 0 < v2) (hsD : 0 < sD)
    (er1 : r1 = sb / 2 * ((sV - v2 - sT) ^ 2 - (v2 - sT + sD / 2) ^ 2) + sg * (sV - 2 * v1))
    (er2 : r2 = sb / 2 * ((sV - v1 - sT) ^ 2 - (v1 - sT - sD / 2) ^ 2) + sg * (sV - 2 * v2)) :
    (r1 + r2) / 2 = (-(sb * (sV - 2 * sT) + 2 * sg)) * ((v1 + v2) / 2 - sV / 2) + sb * sD * (v1 - v2) / 4 - sb * sD ^ 2 / 8 := by
  subst er2 er1
  ring

/-- For the exponential law sm + (sd − sm) exp(st/sq), the time constant times the time derivative of the voltage difference equals the voltage difference minus the offset. -/
theorem exponential_law_satisfies_latch_equation (st sq sm sd sol : ℝ) (hst : 0 < st) (hsq : 0 < sq) (hsm : 0 < sm)
    (esol : sol = sm + (sd - sm) * exp (st / sq)) :
    sq * deriv (fun st ↦ sm + (sd - sm) * exp (st / sq)) st = sol - sm := by
  subst esol
  have hder : HasDerivAt (fun st ↦ sm + (sd - sm) * exp (st / sq)) _ st :=
    (((hasDerivAt_id' _).div_const sq).exp.const_mul (sd - sm)).const_add sm
  rw [hder.deriv]
  field_simp
  ring

/-- At time zero, the exponential law gives the starting voltage difference sd. -/
theorem exponential_law_at_time_zero (sq sm sd : ℝ) (hsq : 0 < sq) (hsm : 0 < sm) :
    sm + (sd - sm) * exp (0 / sq) = sd := by
  norm_num

end NodeCurrentsAndExponentialRegenerationOf
